import Mathlib

/-!
# Ionisation of acceptors in a p-type semiconductor

Acceptors in a p-type semiconductor exchange holes with the valence band: a neutral acceptor emits its hole, and an ionised acceptor captures a free one.

At a fixed position the free-hole density is held constant from time 0 on. There en is the emission rate per neutral acceptor, and r is the capture rate per ionised acceptor, i.e. the capture coefficient times the hole density. The ionised fraction of the acceptors is fz at time 0, ft at time t and fi in the steady state.

In neutral bulk material, acceptors are the only charged defects, so the density of ionised acceptors equals the hole density pp, which can now vary. There cc is the hole capture coefficient, Nt is the total acceptor density, and ps is the hole density at which half of the acceptors are ionised in equilibrium.
-/

open Real

namespace IonisationOfAcceptorsInAP

/-- The ionised fraction that relaxes exponentially from fz to fi at the rate en + r satisfies the rate equation: its time derivative is en · (1 − ft) from emission minus r · ft from capture. -/
theorem ionised_fraction_satisfies_rate_equation (t en r fz fi ft : ℝ) (ht : 0 < t) (hen : 0 < en) (hr : 0 < r) (hfz : 0 < fz)
    (efi : fi = en / (en + r)) (eft : ft = fi + (fz - fi) * exp ((-(en + r)) * t)) :
    deriv (fun t ↦ en / (en + r) + (fz - en / (en + r)) * exp ((-(en + r)) * t)) t = en * (1 - ft) - r * ft := by
  subst eft efi
  have hder : HasDerivAt (fun t ↦ en / (en + r) + (fz - en / (en + r)) * exp ((-(en + r)) * t)) _ t :=
    (((hasDerivAt_id' _).const_mul (-(en + r))).exp.const_mul (fz - en / (en + r))).const_add (en / (en + r))
  rw [hder.deriv]
  field_simp
  ring

/-- For this exponential relaxation, the neutral fraction multiplied by exp(en · t) has the time derivative r · ft · exp(en · t). -/
theorem deriv_neutral_fraction_mul_exp_emission (t en r fz fi ft : ℝ) (ht : 0 < t) (hen : 0 < en) (hr : 0 < r) (hfz : 0 < fz)
    (efi : fi = en / (en + r)) (eft : ft = fi + (fz - fi) * exp ((-(en + r)) * t)) :
    deriv (fun t ↦ (1 - (en / (en + r) + (fz - en / (en + r)) * exp ((-(en + r)) * t))) * exp (en * t)) t = r * ft * exp (en * t) := by
  subst eft efi
  have hder : HasDerivAt (fun t ↦ (1 - (en / (en + r) + (fz - en / (en + r)) * exp ((-(en + r)) * t))) * exp (en * t)) _ t :=
    (((((hasDerivAt_id' _).const_mul (-(en + r))).exp.const_mul (fz - en / (en + r))).const_add (en / (en + r))).const_sub 1).fun_mul ((hasDerivAt_id' _).const_mul en).exp
  rw [hder.deriv]
  field_simp
  ring

/-- In the neutral bulk, the net rate of hole generation is cc · ps · (Nt − pp) − cc · pp². Its derivative with respect to pp, taken at pp = (√(ps² + 4 · ps · Nt) − ps)/2 and with the sign reversed, is cc · √(ps² + 4 · ps · Nt). -/
theorem bulk_linearised_decay_rate (cc ps Nt : ℝ) (hcc : 0 < cc) (hps : 0 < ps) (hNt : 0 < Nt) :
    -deriv (fun pp ↦ cc * ps * (Nt - pp) - cc * pp ^ 2) ((√(ps ^ 2 + 4 * ps * Nt) - ps) / 2) = cc * √(ps ^ 2 + 4 * ps * Nt) := by
  have hder : HasDerivAt (fun pp ↦ cc * ps * (Nt - pp) - cc * pp ^ 2) _ ((√(ps ^ 2 + 4 * ps * Nt) - ps) / 2) :=
    (((hasDerivAt_id' _).const_sub Nt).const_mul (cc * ps)).fun_sub (((hasDerivAt_id' _).fun_pow 2).const_mul cc)
  rw [hder.deriv]
  ring

end IonisationOfAcceptorsInAP
